import Mathlib

/-!
# Ferroelectric poling through a series resistor: voltage transient and threshold sensitivity

A ferroelectric plate of constant capacitance cap, initially in a single domain, is poled by a source of voltage v through a total series resistance r. The plate does not leak. Domains reverse only when the plate voltage exceeds the threshold vc, and the switching current is then this excess divided by the constant kinetic resistance rk. In the transient, t is the time since the plate voltage reached vc, xx is the plate voltage minus vc, and ta is the time constant of its approach to the plateau. For a timed pulse, t is the plateau time, ps the spontaneous polarisation and a the grating area. Reversal of the whole area takes the charge 2·ps·a, so the reversed fraction at the plateau current (v − vc)/(r + rk) is t·(v − vc)/(2·ps·a·(r + rk)).
-/

open Real

namespace FerroelectricPolingThroughASeriesResistor

/-- The exponential form of the excess plate voltage xx satisfies the current balance of the plate: the capacitance times the time derivative of the excess equals the current through the series resistance minus the switching current. -/
theorem excess_voltage_transient_satisfies_current_balance (v vc r rk cap t ta xx : ℝ) (hv : 0 < v) (hvc : 0 < vc) (hr : 0 < r) (hrk : 0 < rk)
    (hcap : 0 < cap) (ht : 0 < t) (eta : ta = cap * r * rk / (r + rk))
    (exx : xx = (v - vc) * rk / (r + rk) * (1 - exp ((-t) / ta))) :
    cap * deriv (fun t ↦ (v - vc) * rk / (r + rk) * (1 - exp ((-t) / (cap * r * rk / (r + rk))))) t = (v - vc - xx) / r - xx / rk := by
  subst exx eta
  have hder : HasDerivAt (fun t ↦ (v - vc) * rk / (r + rk) * (1 - exp ((-t) / (cap * r * rk / (r + rk))))) _ t :=
    (((hasDerivAt_id' _).fun_neg.div_const (cap * r * rk / (r + rk))).exp.const_sub 1).const_mul ((v - vc) * rk / (r + rk))
  rw [hder.deriv]
  field_simp
  ring

/-- At fixed plateau time, source voltage and resistances, the logarithmic derivative of the reversed fraction with respect to the logarithm of the threshold voltage is −vc/(v − vc). -/
theorem log_sensitivity_of_reversed_fraction_to_threshold (v vc r rk t ps a : ℝ) (hv : 0 < v) (hvc : 0 < vc) (hr : 0 < r) (hrk : 0 < rk)
    (ht : 0 < t) (hps : 0 < ps) (ha : 0 < a)
    (hne : t * (v - vc) / (2 * ps * a * (r + rk)) ≠ 0) (hne1 : v - vc ≠ 0) :
    vc * deriv (fun vc ↦ t * (v - vc) / (2 * ps * a * (r + rk))) vc / (t * (v - vc) / (2 * ps * a * (r + rk))) = (-vc) / (v - vc) := by
  have hder : HasDerivAt (fun vc ↦ t * (v - vc) / (2 * ps * a * (r + rk))) _ vc :=
    (((hasDerivAt_id' _).const_sub v).const_mul t).div_const (2 * ps * a * (r + rk))
  rw [hder.deriv]
  field_simp

end FerroelectricPolingThroughASeriesResistor
